import Mathlib

/-!
# Pulsed-gradient spin echo in a background gradient: two algebraic steps

Spins diffuse freely (coefficient D, gyromagnetic ratio γ) in isolated pore regions, each with a constant, uniform background gradient G₀. An ideal π pulse acts at time ts after excitation. The first rectangular gradient pulse, along x, starts at t1s, lasts ds and ends by ts. Before ts, the wave vector is γ(t·G₀ + f·G), where G is the pulsed gradient and f the pulse time elapsed by time t. The integral J of t·f from 0 to ts enters the attenuation's G·G₀ cross term.

The background alone attenuates a region's echo by exp(−kq·Bq·|G₀|²), with kq = γ²D and Bq = 2·ts³/3. Across regions, the x component of G₀, called x, is Gaussian with mean mq and standard deviation sg; wq = 1 + 2·kq·Bq·sg². The parameters ts, ds, t1s, kq, Bq, sg and mq are positive.
-/

open Real

namespace PulsedGradientSpinEchoInA

/-- The contributions to J from during the gradient pulse, t1s·ds²/2 + ds³/3, and from after it, (ds/2)·(ts² − (t1s + ds)²), add up to (ds/2)·(ts² − t1s² − ds·t1s − ds²/3). -/
theorem cross_term_ramp_plus_plateau_sum (ts ds t1s : ℝ) (hts : 0 < ts) (hds : 0 < ds) (ht1s : 0 < t1s) :
    t1s * ds ^ 2 / 2 + ds ^ 3 / 3 + ds / 2 * (ts ^ 2 - (t1s + ds) ^ 2) = ds / 2 * (ts ^ 2 - t1s ^ 2 - ds * t1s - ds ^ 2 / 3) := by
  ring

/-- The negative exponent of the Gaussian distribution of the background component x, plus the attenuation term kq·Bq·x², equals the negative exponent of a Gaussian with mean mq/wq and variance sg²/wq, plus the x-independent term kq·Bq·mq²/wq. -/
theorem attenuated_gaussian_exponent_completed_square (x kq Bq sg mq wq : ℝ) (hkq : 0 < kq) (hBq : 0 < Bq) (hsg : 0 < sg) (hmq : 0 < mq)
    (ewq : wq = 1 + 2 * kq * Bq * sg ^ 2) :
    (x - mq) ^ 2 / (2 * sg ^ 2) + kq * Bq * x ^ 2 = (x - mq / wq) ^ 2 / (2 * sg ^ 2 / wq) + kq * Bq * mq ^ 2 / wq := by
  subst ewq
  field_simp
  ring

end PulsedGradientSpinEchoInA
